import Mathlib

/-!
# Vertical oscillation of a charged grain in a linear-field sheath

A small, negatively charged spherical grain is levitated above a horizontal cathode. The height z is measured upward from the cathode, and the sheath edge is at z = s. The downward field has magnitude b(s − z), with b = 2V/s² for sheath voltage V. The grain has outer radius a and mean density r (mass over outer volume). Its surface potential is −p relative to the local sheath potential, and e0 is the vacuum permittivity. The charge magnitude is either constant, 4π·e0·a·p, or q·exp(kz), where q is its value extrapolated to z = 0 and k its relative gradient in z. G is the gravitational acceleration. Only weight and electric force act. The squared angular frequency of small oscillations is minus the z-derivative of the upward electric force at the resting height, divided by the mass; there the force equals the weight.
-/

open Real

namespace VerticalOscillationOfAChargedGrain

/-- For constant grain charge, minus the height derivative of the upward electric force, divided by the grain mass, equals 6·e0·p·V/(r·a²·s²). -/
theorem neg_force_gradient_div_mass_of_constant_charge (a e0 p r s V z : ℝ) (ha : 0 < a) (he0 : 0 < e0) (hp : 0 < p) (hr : 0 < r) (hs : 0 < s)
    (hV : 0 < V) (hz : 0 < z) :
    (-deriv (fun z ↦ 4 * π * e0 * a * p * 2 * V / s ^ 2 * (s - z)) z) / (4 * π / 3 * a ^ 3 * r) = 6 * e0 * p * V / (r * a ^ 2 * s ^ 2) := by
  have hder : HasDerivAt (fun z ↦ 4 * π * e0 * a * p * 2 * V / s ^ 2 * (s - z)) _ z :=
    ((hasDerivAt_id' _).const_sub s).const_mul (4 * π * e0 * a * p * 2 * V / s ^ 2)
  rw [hder.deriv]
  field_simp
  ring

/-- For a charge magnitude q·exp(kz), −G times the relative height derivative of the electric force equals G(1/(s − z) − k), where s − z is the depth below the sheath edge. -/
theorem neg_gravity_mul_relative_force_gradient_of_exponential_charge (b G k q s z : ℝ) (hb : 0 < b) (hG : 0 < G) (hk : 0 < k) (hq : 0 < q) (hs : 0 < s)
    (hz : 0 < z) (hne : q * exp (k * z) * b * (s - z) ≠ 0) (hne1 : s - z ≠ 0) :
    (-G) * deriv (fun z ↦ q * exp (k * z) * b * (s - z)) z / (q * exp (k * z) * b * (s - z)) = G * (1 / (s - z) - k) := by
  have hder : HasDerivAt (fun z ↦ q * exp (k * z) * b * (s - z)) _ z :=
    ((((hasDerivAt_id' _).const_mul k).exp.const_mul q).mul_const b).fun_mul ((hasDerivAt_id' _).const_sub s)
  rw [hder.deriv]
  field_simp
  ring

end VerticalOscillationOfAChargedGrain
